import Mathlib

/-!
# Nitrogen depletion by ionisation above a chromium target

A plasma region of fixed volume V above a chromium target exchanges N₂ with the surrounding gas through an open area A. The neutral gas is uniform inside the region and Maxwellian, with the same constant temperature inside and outside. The plasma is constant from time zero on, and N₂ returned from ions at the target reappears without delay.

N0 is the constant N₂ density outside, N1 the density inside at time zero, nt the density inside at time tt, and nst the steady density inside. tau = 4V/(vA) is the time constant of thermal gas exchange, with v the mean thermal speed of the molecules. nu is the net ionisation loss rate per neutral molecule. For a cylindrical region standing on the target, ra is the radius and ht the height; its top and side form A.
-/

open Real

namespace NitrogenDepletionByIonisationAboveA

/-- A density that approaches the steady value N0/(1 + nu·tau) exponentially at the rate 1/tau + nu satisfies the particle balance. Its time derivative equals the net thermal inflow (N0 − nt)/tau minus the net ionisation loss nu·nt, both per unit volume. -/
theorem exponential_density_satisfies_particle_balance (tt tau nu N0 N1 nst nt : ℝ) (htt : 0 < tt) (htau : 0 < tau) (hnu : 0 < nu)
    (hN0 : 0 < N0) (hN1 : 0 < N1) (enst : nst = N0 / (1 + nu * tau))
    (ent : nt = nst + (N1 - nst) * exp ((-(1 / tau + nu)) * tt)) :
    deriv (fun tt ↦ N0 / (1 + nu * tau) + (N1 - N0 / (1 + nu * tau)) * exp ((-(1 / tau + nu)) * tt)) tt = (N0 - nt) / tau - nu * nt := by
  subst ent enst
  have hder : HasDerivAt (fun tt ↦ N0 / (1 + nu * tau) + (N1 - N0 / (1 + nu * tau)) * exp ((-(1 / tau + nu)) * tt)) _ tt :=
    (((hasDerivAt_id' _).const_mul (-(1 / tau + nu))).exp.const_mul (N1 - N0 / (1 + nu * tau))).const_add (N0 / (1 + nu * tau))
  rw [hder.deriv]
  field_simp
  ring

/-- At time zero, the exponential expression for the N₂ density in the region equals the initial density N1. -/
theorem density_at_time_zero_eq_initial_density (tau nu N0 N1 : ℝ) (htau : 0 < tau) (hnu : 0 < nu) (hN0 : 0 < N0) (hN1 : 0 < N1) :
    N0 / (1 + nu * tau) + (N1 - N0 / (1 + nu * tau)) * exp ((-(1 / tau + nu)) * 0) = N1 := by
  norm_num

/-- For a cylindrical region that exchanges gas through its top and side but not its base, the ratio of volume to exchange area is ra·ht/(ra + 2·ht). -/
theorem cylinder_volume_div_exchange_area (ra ht : ℝ) (hra : 0 < ra) (hht : 0 < ht) :
    π * ra ^ 2 * ht / (π * ra ^ 2 + 2 * π * ra * ht) = ra * ht / (ra + 2 * ht) := by
  field_simp

end NitrogenDepletionByIonisationAboveA
